import Mathlib

/-!
# Mass dependence of orbital excitation in a moving harmonic dot of fixed size

A carrier of constant effective mass ms starts in the ground state of a one-dimensional harmonic dot of angular frequency ω, which is moved rigidly and brought to rest. With hs the reduced Planck constant ħ, the dot size is the oscillator length ls = √(hs/(ms·ω)), so ω = hs/(ms·ls²). The carrier is left with a mean number A of oscillator quanta and is excited with probability 1 − exp(−A).

Two expressions are taken as given. For motion at constant speed vs with abrupt start and stop, the maximum of A over the travel time is 2·ms·vs²/(hs·ω). If the speed instead rises to vs and falls to zero in linear ramps, each of duration ts, A is at most 8·ms·vs²/(hs·ω³·ts²). The theorems rewrite these expressions in terms of ls. All quantities are positive.
-/

open Real

namespace MassDependenceOfOrbitalExcitationIn

/-- With ω = hs/(ms·ls²), the maximum mean number of quanta for abrupt motion, 2·ms·vs²/(hs·ω), equals 2·(ms·vs·ls/hs)². At fixed dot size and speed it is thus proportional to the square of the mass. -/
theorem abrupt_maximum_in_terms_of_dot_size (ms vs hs ls : ℝ) (hms : 0 < ms) (hvs : 0 < vs) (hhs : 0 < hs) (hls : 0 < ls) :
    2 * ms * vs ^ 2 / (hs * (hs / (ms * ls ^ 2))) = 2 * (ms * vs * ls / hs) ^ 2 := by
  field_simp

/-- With ω = hs/(ms·ls²), the bound on the mean number of quanta for linear ramps, 8·ms·vs²/(hs·ω³·ts²), equals 8·ms⁴·vs²·ls⁶/(hs⁴·ts²). At fixed dot size, speed and ramp time this bound is thus proportional to the fourth power of the mass. -/
theorem ramp_bound_in_terms_of_dot_size (ms vs hs ls ts : ℝ) (hms : 0 < ms) (hvs : 0 < vs) (hhs : 0 < hs) (hls : 0 < ls)
    (hts : 0 < ts) :
    8 * ms * vs ^ 2 / (hs * (hs / (ms * ls ^ 2)) ^ 3 * ts ^ 2) = 8 * ms ^ 4 * vs ^ 2 * ls ^ 6 / (hs ^ 4 * ts ^ 2) := by
  field_simp

end MassDependenceOfOrbitalExcitationIn
